import Mathlib

/-!
# Iodine transport of a monosulfide: response to the equilibrium constant

A solid monosulfide MS reacts with iodine vapour: MS(s) + I₂(g) ⇌ MI₂(g) + ½ S₂(g). The gas is ideal and contains only I₂, MI₂ and S₂. The solid is pure, has unit activity and supplies all M and S in the gas, in the ratio 1:1. The total iodine is fixed and is measured by p₀, the pressure it would exert if all of it were I₂. K is the dimensionless equilibrium constant of the reaction as written, and p° is the standard pressure.

The conversion x = p(MI₂)/p₀ is the fraction of the iodine bound as MI₂, so physically 0 < x < 1. The response sx is the derivative dx/d ln K at fixed p₀, equal to 2x(1 − x)/(3 − x). Mass action gives p₀/(p°K²) = 2(1 − x)²/x³.
-/

open Real

namespace IodineTransportOfAMonosulfideResponse

/-- The derivative of the response 2x(1 − x)/(3 − x) with respect to the conversion x is 2(x² − 6x + 3)/(3 − x)². -/
theorem deriv_response_wrt_conversion (x : ℝ) (hx : 0 < x) (hne : 3 - x ≠ 0) (hne1 : (3 - x) ^ 2 ≠ 0) :
    deriv (fun x ↦ 2 * x * (1 - x) / (3 - x)) x = 2 * (x ^ 2 - 6 * x + 3) / (3 - x) ^ 2 := by
  have hder : HasDerivAt (fun x ↦ 2 * x * (1 - x) / (3 - x)) _ x :=
    (((hasDerivAt_id' _).const_mul 2).fun_mul ((hasDerivAt_id' _).const_sub 1)).fun_div ((hasDerivAt_id' _).const_sub 3) hne
  rw [hder.deriv]
  ring

/-- The response sx multiplied by 2(1 − x)²/x³, the value of p₀/(p°K²), equals 4(1 − x)³/(x²(3 − x)). This product is the response of the MI₂ pressure to ln K at fixed p₀, in units of p°K². -/
theorem scaled_pressure_response_eq (x sx : ℝ) (hx : 0 < x) (hne : 3 - x ≠ 0) (hne1 : x ^ 2 * (3 - x) ≠ 0)
    (esx : sx = 2 * x * (1 - x) / (3 - x)) :
    2 * (1 - x) ^ 2 / x ^ 3 * sx = 4 * (1 - x) ^ 3 / (x ^ 2 * (3 - x)) := by
  subst esx
  field_simp
  ring

end IodineTransportOfAMonosulfideResponse
